import Mathlib

/-!
# Drift deficit in a thin metal film with partly specular surfaces

A metal film conducts along its plane in a uniform, slowly varying field. The Fermi surface is spherical, and the electrons follow the relaxation-time Boltzmann equation. Both surfaces reflect a fraction p of the electrons specularly; the rest leave without drift.

w is the absolute cosine of the angle between an electron's velocity and the film normal, and k is the film thickness divided by the bulk mean free path. Electrons moving away from a surface have the bulk drift times 1 − AA·exp(−s/w), where s is the distance from that surface in mean free paths. AA is thus the fractional drift deficit at the surface, and xx = exp(−k/w) is the factor by which the deficit decays across the film.

For one direction, the deficit integrated over the thickness, divided by its thick-film limit, is the deficit ratio (1 − xx)/(1 − p·xx).
-/

open Real

namespace DriftDeficitInAThinMetal

/-- With AA = (1 − p)/(1 − p·xx), the drift of electrons leaving a surface is p times the drift of those arriving at it. -/
theorem surface_deficit_satisfies_reflection_condition (w p k xx AA : ℝ) (hw : 0 < w) (hp : 0 < p) (hk : 0 < k) (hne : 1 - p * xx ≠ 0)
    (exx : xx = exp ((-k) / w)) (eAA : AA = (1 - p) / (1 - p * xx)) :
    1 - AA = p * (1 - AA * xx) := by
  subst eAA exx
  grind

/-- For one direction, the integrated drift deficit falls short of its thick-film limit by the fraction (1 − p)·xx/(1 − p·xx) of that limit. -/
theorem one_sub_deficit_ratio_eq (w p k xx : ℝ) (hw : 0 < w) (hp : 0 < p) (hk : 0 < k) (hne : 1 - p * xx ≠ 0)
    (exx : xx = exp ((-k) / w)) :
    1 - (1 - xx) / (1 - p * xx) = (1 - p) * xx / (1 - p * xx) := by
  subst exx
  grind

/-- At fixed direction and specularity, the derivative of the deficit ratio with respect to the reduced thickness k is (1 − p)·xx/(w·(1 − p·xx)²). -/
theorem deriv_deficit_ratio_wrt_thickness (w p k xx : ℝ) (hw : 0 < w) (hp : 0 < p) (hk : 0 < k) (hne : 1 - p * exp ((-k) / w) ≠ 0)
    (hne1 : w * (1 - p * xx) ^ 2 ≠ 0) (exx : xx = exp ((-k) / w)) :
    deriv (fun k ↦ (1 - exp ((-k) / w)) / (1 - p * exp ((-k) / w))) k = (1 - p) * xx / (w * (1 - p * xx) ^ 2) := by
  subst exx
  have hder : HasDerivAt (fun k ↦ (1 - exp ((-k) / w)) / (1 - p * exp ((-k) / w))) _ k :=
    (((hasDerivAt_id' _).fun_neg.div_const w).exp.const_sub 1).fun_div ((((hasDerivAt_id' _).fun_neg.div_const w).exp.const_mul p).const_sub 1) hne
  rw [hder.deriv]
  field_simp
  ring

end DriftDeficitInAThinMetal
